import Mathlib

/-!
# Period contraction of a Mo/Si multilayer mirror by silicide growth

Annealing a Mo/Si multilayer mirror forms a compound MoSiₓ from elemental Mo and Si. The mirror area is fixed, no atoms enter or leave a period, no other compound forms, and each phase has a constant molar volume. The contraction coefficient C is the decrease of the period per thickness of compound formed; a negative C means expansion.

In the first theorem, cS is C, vf is the volume of the compound per mole of its Mo atoms, and vm is the volume of the elemental Mo and Si consumed to form that amount.

In the second theorem, vm and vs are the volumes of elemental Mo and Si per mole of atoms, and xx is the number x of Si atoms per Mo atom in the compound. The compound's volume per mole of Mo is modelled as vm + xx·uu, where uu is the volume added per mole of Si.
-/

open Real

namespace PeriodContractionOfAMoSi

/-- For a nonzero contraction coefficient C, the relative change of C per relative change of the compound's molar volume is −(1 + C)/C, with the volume of the consumed elements held fixed. -/
theorem relative_response_of_contraction_to_compound_volume (vm vf cS : ℝ) (hvm : 0 < vm) (hvf : 0 < vf) (hne : cS ≠ 0) (ecS : cS = vm / vf - 1) :
    vf * deriv (fun vf ↦ vm / vf - 1) vf / cS = (-(1 + cS)) / cS := by
  subst ecS
  have hder : HasDerivAt (fun vf ↦ vm / vf - 1) _ vf :=
    ((hasDerivAt_const _ vm).fun_div (hasDerivAt_id' _) (by positivity)).sub_const 1
  rw [hder.deriv]
  field_simp
  ring

/-- If each mole of Si adds a constant volume uu to the compound, the contraction coefficient equals (vs/uu − 1)·xx/(xx + vm/uu). -/
theorem contraction_coefficient_as_function_of_silicon_content (vm vs xx uu : ℝ) (hvm : 0 < vm) (hvs : 0 < vs) (hxx : 0 < xx) (huu : 0 < uu) :
    (vm + xx * vs) / (vm + xx * uu) - 1 = (vs / uu - 1) * xx / (xx + vm / uu) := by
  field_simp
  ring

end PeriodContractionOfAMoSi
